import Mathlib

/-!
# Velocity profile of the liquid between a moving wafer and an immersion hood

A wafer slides beneath a stationary immersion hood, and liquid fills the uniform horizontal gap between them. The flow is steady, laminar and plane, the liquid is Newtonian, and it does not slip at either wall. H is the gap height, mu the viscosity, V the wafer speed, and y the height above the wafer, so the wafer is at y = 0 and the hood at y = H. The pressure gradient along the wafer's motion is grad, and the liquid velocity in that direction is V·(1 − y/H) + grad/(2·mu)·(y² − H·y). The symbol g0 is the pressure gradient at which no net flow passes along the gap, 6·mu·V/H², and uz is the liquid velocity at height y in that case.
-/

open Real

namespace VelocityProfileOfTheLiquidBetween

/-- At the wafer, the velocity profile with pressure gradient grad gives the wafer speed V. -/
theorem velocity_at_wafer_eq_wafer_speed (H mu V grad : ℝ) (hH : 0 < H) (hmu : 0 < mu) (hV : 0 < V) (hgrad : 0 < grad) :
    V * (1 - 0 / H) + grad / (2 * mu) * (0 ^ 2 - H * 0) = V := by
  ring

/-- At the hood, the velocity profile with pressure gradient grad gives zero velocity. -/
theorem velocity_at_hood_eq_zero (H mu V grad : ℝ) (hH : 0 < H) (hmu : 0 < mu) (hV : 0 < V) (hgrad : 0 < grad) :
    V * (1 - H / H) + grad / (2 * mu) * (H ^ 2 - H * H) = 0 := by
  field_simp
  ring

/-- With the pressure gradient g0 = 6·mu·V/H², the velocity profile equals the product V·(1 − y/H)·(1 − 3·y/H). -/
theorem zero_net_flow_profile_factored (y H mu V g0 uz : ℝ) (hy : 0 < y) (hH : 0 < H) (hmu : 0 < mu) (hV : 0 < V)
    (eg0 : g0 = 6 * mu * V / H ^ 2) (euz : uz = V * (1 - y / H) * (1 - 3 * y / H)) :
    V * (1 - y / H) + g0 / (2 * mu) * (y ^ 2 - H * y) = uz := by
  subst euz eg0
  field_simp
  ring

/-- For the profile V·(1 − y/H)·(1 − 3·y/H), the derivative of the velocity with respect to y at the wafer is −4·V/H. -/
theorem zero_net_flow_velocity_slope_at_wafer (H V : ℝ) (hH : 0 < H) (hV : 0 < V) :
    deriv (fun y ↦ V * (1 - y / H) * (1 - 3 * y / H)) 0 = (-4) * V / H := by
  have hder : HasDerivAt (fun y ↦ V * (1 - y / H) * (1 - 3 * y / H)) _ 0 :=
    ((((hasDerivAt_id' _).div_const H).const_sub 1).const_mul V).fun_mul ((((hasDerivAt_id' _).const_mul 3).div_const H).const_sub 1)
  rw [hder.deriv]
  ring

/-- For the profile V·(1 − y/H)·(1 − 3·y/H), the derivative of the velocity with respect to y at the hood is 2·V/H. -/
theorem zero_net_flow_velocity_slope_at_hood (H V : ℝ) (hH : 0 < H) (hV : 0 < V) :
    deriv (fun y ↦ V * (1 - y / H) * (1 - 3 * y / H)) H = 2 * V / H := by
  have hder : HasDerivAt (fun y ↦ V * (1 - y / H) * (1 - 3 * y / H)) _ H :=
    ((((hasDerivAt_id' _).div_const H).const_sub 1).const_mul V).fun_mul ((((hasDerivAt_id' _).const_mul 3).div_const H).const_sub 1)
  rw [hder.deriv]
  field_simp
  ring

end VelocityProfileOfTheLiquidBetween
